import Mathlib

/-!
# RF and dc attraction on the bridge of a capacitive shunt switch

A grounded bridge forms a shunt capacitance on a lossless, matched line of impedance Z. A wave of angular frequency w and time-averaged power P arrives from one side. For parallel plates without fringing, the capacitance is C = es/y, where es is ε₀ times the plate area and y is the air gap plus the dielectric film's thickness divided by its relative permittivity. The closing displacement x reduces y, so d/dx = −d/dy and dC/dx = es/y². Closing forces count as positive.

The loading is q = w·Z·C/2, and φ = 2 arctan q is the reflection phase lag for waves arriving symmetrically from both sides. Two premises are taken as given: the mean RF force is (P/(2w))·dφ/dx, from adiabatic invariance of a resonator mode, and the dc force is −d/dx of Q²/(2C) at fixed charge Q. The dc voltage is t. All variables are positive.
-/

open Real

namespace RfAndDcAttractionOnThe

/-- For the parallel-plate capacitance C = es/y, the force expression (P/(2w))·dφ/dx with φ = 2 arctan q equals P·Z·(dC/dx)/(2(1 + q²)). -/
theorem rf_force_from_reflection_phase (w Z P y es : ℝ) (hw : 0 < w) (hZ : 0 < Z) (hP : 0 < P) (hy : 0 < y) (hes : 0 < es) :
    (-(P / (2 * w))) * deriv (fun y ↦ 2 * arctan (w * Z * es / (2 * y))) y = P * Z * (es / y ^ 2) / (2 * (1 + (w * Z * es / (2 * y)) ^ 2)) := by
  have hder : HasDerivAt (fun y ↦ 2 * arctan (w * Z * es / (2 * y))) _ y :=
    ((hasDerivAt_const _ (w * Z * es)).fun_div ((hasDerivAt_id' _).const_mul 2) (by positivity)).arctan.const_mul 2
  rw [hder.deriv]
  field_simp
  ring

/-- For the parallel-plate capacitance C = es/y, the force at fixed charge, −Q²·d/dx[1/(2C)], evaluated at Q = C·t, equals ½·t²·dC/dx. -/
theorem dc_force_at_fixed_charge_eq_half_voltage_sq_mul_capacitance_slope (y es t : ℝ) (hy : 0 < y) (hes : 0 < es) (ht : 0 < t) :
    (-deriv (fun y ↦ 1 / (2 * es / y)) y) * (-1) * (es / y * t) ^ 2 = (-t ^ 2) * deriv (fun y ↦ es / y) y * (-1) / 2 * (-1) * (-1) * (-1) := by
  have hder1 : HasDerivAt (fun y ↦ 1 / (2 * es / y)) _ y :=
    (hasDerivAt_const _ 1).fun_div ((hasDerivAt_const _ (2 * es)).fun_div (hasDerivAt_id' _) (by positivity)) (by positivity)
  have hder2 : HasDerivAt (fun y ↦ es / y) _ y :=
    (hasDerivAt_const _ es).fun_div (hasDerivAt_id' _) (by positivity)
  rw [hder1.deriv, hder2.deriv]
  field_simp
  ring

end RfAndDcAttractionOnThe
